import Mathlib

/-!
# Vapour diffusion during sublimation of ice from a deep round hole

Ice sublimes into vacuum from a round hole of radius r at constant temperature. The vapour is collisionless, the wall re-emits diffusely, and the sublimation coefficient is unity. The diffusion relations of an unbounded tube are assumed to hold up to both ends.

Here x is depth below the mouth, z the ice surface's depth, zd = dz/dt, rs the ice density, cs the saturated vapour density, vb the mean molecular speed, Dd = 2·r·vb/3 the diffusion coefficient, and l = 4r/3 the extrapolation length.

The vapour mass density c obeys ∂c/∂t = Dd·∂²c/∂x², with net upward flux Dd·∂c/∂x. At the mouth, c = l·∂c/∂x. At the ice, c = cs − l·rs·zd/Dd, and mass balance gives rs·zd = Dd·∂c/∂x + c·zd, whose last term is dropped for cs ≪ rs. The drying time follows from the moment Q = ∫₀ᶻ (x+l)·c dx.
-/

open Real

namespace VapourDiffusionDuringSublimationOfIce

/-- The ice-surface terms of dQ/dt, (z + l)·c·zd + Dd·((z + l)·∂c/∂x − c), reduce to (z + 2l)·rs·zd − Dd·cs when the boundary values c = cs − l·rs·zd/Dd and ∂c/∂x = (rs − c)·zd/Dd are inserted. -/
theorem moment_rate_terms_at_ice_surface (z l Dd cs rs zd : ℝ) (hz : 0 < z) (hl : 0 < l) (hDd : 0 < Dd) (hcs : 0 < cs)
    (hrs : 0 < rs) (hzd : 0 < zd) :
    (z + l) * (cs - l * rs * zd / Dd) * zd + Dd * ((z + l) * (rs - (cs - l * rs * zd / Dd)) * zd / Dd - (cs - l * rs * zd / Dd)) = (z + 2 * l) * rs * zd - Dd * cs := by
  field_simp
  ring

/-- For the linear profile c(x) = cs·(x + l)/(z + 2l), the vapour density at the mouth equals l times the constant gradient ∂c/∂x. -/
theorem steady_profile_satisfies_mouth_condition (x z l cs : ℝ) (hx : 0 < x) (hz : 0 < z) (hl : 0 < l) (hcs : 0 < cs) :
    cs * (0 + l) / (z + 2 * l) = l * deriv (fun x ↦ cs * (x + l) / (z + 2 * l)) x := by
  have hder : HasDerivAt (fun x ↦ cs * (x + l) / (z + 2 * l)) _ x :=
    (((hasDerivAt_id' _).add_const l).const_mul cs).div_const (z + 2 * l)
  rw [hder.deriv]
  ring

/-- For the linear profile c(x) = cs·(x + l)/(z + 2l), the vapour density at the ice surface equals cs − l·∂c/∂x. This is the boundary condition at the ice with rs·zd = Dd·∂c/∂x. -/
theorem steady_profile_satisfies_ice_condition (x z l cs : ℝ) (hx : 0 < x) (hz : 0 < z) (hl : 0 < l) (hcs : 0 < cs) :
    cs * (z + l) / (z + 2 * l) = cs - l * deriv (fun x ↦ cs * (x + l) / (z + 2 * l)) x := by
  have hder : HasDerivAt (fun x ↦ cs * (x + l) / (z + 2 * l)) _ x :=
    (((hasDerivAt_id' _).add_const l).const_mul cs).div_const (z + 2 * l)
  rw [hder.deriv]
  field_simp
  ring

/-- With diffusion coefficient 2·r·vb/3 and l = 4r/3, the net upward flux of the linear profile c(x) = cs·(x + l)/(z + 2l) equals the flux cs·vb/4 emitted by the ice times the transmission factor 1/(1 + 3z/(8r)). -/
theorem steady_flux_eq_emitted_flux_times_transmission (x z r vb cs : ℝ) (hx : 0 < x) (hz : 0 < z) (hr : 0 < r) (hvb : 0 < vb) (hcs : 0 < cs) :
    2 * r * vb / 3 * deriv (fun x ↦ cs * (x + 4 * r / 3) / (z + 2 * (4 * r / 3))) x = cs * vb / 4 / (1 + 3 * z / (8 * r)) := by
  have hder : HasDerivAt (fun x ↦ cs * (x + 4 * r / 3) / (z + 2 * (4 * r / 3))) _ x :=
    (((hasDerivAt_id' _).add_const (4 * r / 3)).const_mul cs).div_const (z + 2 * (4 * r / 3))
  rw [hder.deriv]
  field_simp
  ring

end VapourDiffusionDuringSublimationOfIce
